import Mathlib

/-!
# Vacancy–interstitial recombination in a closed silicon crystal

A closed, uniform element of vacancy-rich silicon contains dilute, neutral vacancies and self-interstitials, which change in number only by pair recombination and pair generation. D is the conserved vacancy concentration minus the interstitial concentration. A species' thermal-equilibrium concentration is its value under free exchange with sources and sinks; p is the product of these values for the two species.

At recombination equilibrium with D fixed, the vacancy and interstitial concentrations are cv and ci, also written b and a. Both actual concentrations deviate from these by the same amount d. For mass-action kinetics at constant temperature, lag is this deviation at time t, d0 its initial value, kap the recombination coefficient and w = (cv + ci)/2.

For one species, th is the absolute temperature, tm the melting temperature and ep the constant formation enthalpy divided by Boltzmann's constant.
-/

open Real

namespace VacancyInterstitialRecombinationInAClosed

/-- The closed-form vacancy and interstitial concentrations at recombination equilibrium differ by D. -/
theorem vacancy_sub_interstitial_eq_conserved_difference (D p ci cv : ℝ) (hD : 0 < D) (hp : 0 < p) (eci : ci = (-D) / 2 + √(D ^ 2 / 4 + p))
    (ecv : cv = D / 2 + √(D ^ 2 / 4 + p)) :
    cv - ci = D := by
  subst ecv eci
  ring

/-- At fixed D, the derivative with respect to p of the vacancy concentration at recombination equilibrium is the reciprocal of the total defect concentration cv + ci. -/
theorem deriv_vacancy_concentration_wrt_product (D p ci cv : ℝ) (hD : 0 < D) (hp : 0 < p) (hne : cv + ci ≠ 0)
    (eci : ci = (-D) / 2 + √(D ^ 2 / 4 + p)) (ecv : cv = D / 2 + √(D ^ 2 / 4 + p)) :
    deriv (fun p ↦ D / 2 + √(D ^ 2 / 4 + p)) p = 1 / (cv + ci) := by
  subst ecv eci
  have hder : HasDerivAt (fun p ↦ D / 2 + √(D ^ 2 / 4 + p)) _ p :=
    (((hasDerivAt_id' _).const_add (D ^ 2 / 4)).sqrt (by positivity)).const_add (D / 2)
  rw [hder.deriv]
  ring

/-- At fixed D, the derivative with respect to p of the interstitial concentration at recombination equilibrium is the reciprocal of the total defect concentration cv + ci. -/
theorem deriv_interstitial_concentration_wrt_product (D p ci cv : ℝ) (hD : 0 < D) (hp : 0 < p) (hne : cv + ci ≠ 0)
    (eci : ci = (-D) / 2 + √(D ^ 2 / 4 + p)) (ecv : cv = D / 2 + √(D ^ 2 / 4 + p)) :
    deriv (fun p ↦ (-D) / 2 + √(D ^ 2 / 4 + p)) p = 1 / (cv + ci) := by
  subst ecv eci
  have hder : HasDerivAt (fun p ↦ (-D) / 2 + √(D ^ 2 / 4 + p)) _ p :=
    (((hasDerivAt_id' _).const_add (D ^ 2 / 4)).sqrt (by positivity)).const_add ((-D) / 2)
  rw [hder.deriv]
  ring

/-- When both defect concentrations lie above their recombination-equilibrium values a and b by the same amount d, their product exceeds a·b by d·(a + b + d). -/
theorem concentration_product_excess_of_common_deviation (a b d : ℝ) (ha : 0 < a) (hb : 0 < b) (hd : 0 < d) :
    (a + d) * (b + d) - a * b = d * (a + b + d) := by
  ring

/-- The closed-form excess concentration lag satisfies the recombination rate equation: its time derivative is −kap·lag·(2w + lag). -/
theorem excess_concentration_satisfies_rate_equation (t kap w d0 lag : ℝ) (ht : 0 < t) (hkap : 0 < kap) (hw : 0 < w) (hd0 : 0 < d0)
    (hne : 2 * w + d0 * (1 - exp ((-2) * w * kap * t)) ≠ 0)
    (elag : lag = 2 * w * d0 * exp ((-2) * w * kap * t) / (2 * w + d0 * (1 - exp ((-2) * w * kap * t)))) :
    deriv (fun t ↦ 2 * w * d0 * exp ((-2) * w * kap * t) / (2 * w + d0 * (1 - exp ((-2) * w * kap * t)))) t = (-kap) * lag * (2 * w + lag) := by
  subst elag
  have hder : HasDerivAt (fun t ↦ 2 * w * d0 * exp ((-2) * w * kap * t) / (2 * w + d0 * (1 - exp ((-2) * w * kap * t)))) _ t :=
    (((hasDerivAt_id' _).const_mul ((-2) * w * kap)).exp.const_mul (2 * w * d0)).fun_div (((((hasDerivAt_id' _).const_mul ((-2) * w * kap)).exp.const_sub 1).const_mul d0).const_add (2 * w)) hne
  rw [hder.deriv]
  grind

/-- The logarithm of a species' thermal-equilibrium concentration relative to its value at the melting temperature, written as −ep·(1/th − 1/tm), has the derivative ep/th² with respect to temperature. -/
theorem deriv_log_thermal_equilibrium_concentration_ratio (th ep tm : ℝ) (hth : 0 < th) (hep : 0 < ep) (htm : 0 < tm) :
    deriv (fun th ↦ (-ep) * (1 / th - 1 / tm)) th = ep / th ^ 2 := by
  have hder : HasDerivAt (fun th ↦ (-ep) * (1 / th - 1 / tm)) _ th :=
    (((hasDerivAt_const _ 1).fun_div (hasDerivAt_id' _) (by positivity)).sub_const (1 / tm)).const_mul (-ep)
  rw [hder.deriv]
  ring

end VacancyInterstitialRecombinationInAClosed
